import Mathlib

/-!
# Flat-plane correction to a quadratic energy of one orbital

One orbital has spin occupations a = n↑ and b = n↓, electron number s = a+b and magnetisation m = a−b. Its empty, spin-up, spin-down and doubly occupied states have energies E00, E10, E01, E11; p is the last state's ensemble weight.

The approximate energy Equad is assumed quadratic, with constant term g0, linear coefficients gu, gd of a, b, and constant curvatures fuu = ∂²Equad/∂a², fdd = ∂²Equad/∂b², fud = ∂²Equad/∂a∂b. Its values q00, q10, q01, q11 at the corners (a,b) = (0,0), (1,0), (0,1), (1,1) are accepted as the reference.

A correction is added to make it piecewise linear. Its lower branch, used for s ≤ 1, is Elo = fuu·a(1−a)/2 + fdd·b(1−b)/2 − fud·ab. Its upper branch Ehi, used for s ≥ 1, has (1−a)(1−b) in place of ab. The parameter Jh is (2fud−fuu−fdd)/4.
-/

open Real

namespace FlatPlaneCorrectionToAQuadratic

/-- At positive occupations a and b, the mean energy with weights 1−a−b+p, a−p, b−p and p equals the plane through E00, E10 and E01 plus p times the corner combination E11+E00−E10−E01. -/
theorem ensemble_energy_linear_in_double_occupancy_weight (a b E00 E10 E01 E11 p : ℝ) (ha : 0 < a) (hb : 0 < b) :
    (1 - a - b + p) * E00 + (a - p) * E10 + (b - p) * E01 + p * E11 = E00 + a * (E10 - E00) + b * (E01 - E00) + p * (E11 + E00 - E10 - E01) := by
  ring

/-- For positive occupations, the quadratic energy plus the lower branch of the correction equals the plane through the corner values q00, q10 and q01. -/
theorem lower_corrected_energy_is_plane (a b fuu fdd fud g0 gu gd Elo Equad q00 q01 q10 : ℝ) (ha : 0 < a) (hb : 0 < b)
    (eElo : Elo = fuu * a * (1 - a) / 2 + fdd * b * (1 - b) / 2 - fud * a * b)
    (eEquad : Equad = g0 + gu * a + gd * b + fuu * a ^ 2 / 2 + fdd * b ^ 2 / 2 + fud * a * b)
    (eq00 : q00 = g0 + gu * 0 + gd * 0 + fuu * 0 ^ 2 / 2 + fdd * 0 ^ 2 / 2 + fud * 0 * 0)
    (eq01 : q01 = g0 + gu * 0 + gd * 1 + fuu * 0 ^ 2 / 2 + fdd * 1 ^ 2 / 2 + fud * 0 * 1)
    (eq10 : q10 = g0 + gu * 1 + gd * 0 + fuu * 1 ^ 2 / 2 + fdd * 0 ^ 2 / 2 + fud * 1 * 0) :
    Equad + Elo = q00 + a * (q10 - q00) + b * (q01 - q00) := by
  subst eq10 eq01 eq00 eEquad eElo
  ring

/-- At the doubly occupied corner a = b = 1, the lower branch of the correction equals −fud. -/
theorem lower_branch_at_double_occupancy (fuu fdd fud : ℝ) :
    fuu * 1 * (1 - 1) / 2 + fdd * 1 * (1 - 1) / 2 - fud * 1 * 1 = -fud := by
  ring

/-- For positive occupations, the upper branch minus the lower branch equals fud times a+b−1, the electron number in excess of one. -/
theorem branch_difference_linear_in_electron_number (a b fuu fdd fud Ehi Elo : ℝ) (ha : 0 < a) (hb : 0 < b)
    (eEhi : Ehi = fuu * a * (1 - a) / 2 + fdd * b * (1 - b) / 2 - fud * (1 - a) * (1 - b))
    (eElo : Elo = fuu * a * (1 - a) / 2 + fdd * b * (1 - b) / 2 - fud * a * b) :
    Ehi - Elo = fud * (a + b - 1) := by
  subst eElo eEhi
  ring

/-- The corner combination q11+q00−q10−q01 of the quadratic energy equals its mixed curvature fud. -/
theorem corner_combination_eq_mixed_curvature (fuu fdd fud g0 gu gd q00 q01 q10 q11 : ℝ)
    (eq00 : q00 = g0 + gu * 0 + gd * 0 + fuu * 0 ^ 2 / 2 + fdd * 0 ^ 2 / 2 + fud * 0 * 0)
    (eq01 : q01 = g0 + gu * 0 + gd * 1 + fuu * 0 ^ 2 / 2 + fdd * 1 ^ 2 / 2 + fud * 0 * 1)
    (eq10 : q10 = g0 + gu * 1 + gd * 0 + fuu * 1 ^ 2 / 2 + fdd * 0 ^ 2 / 2 + fud * 1 * 0)
    (eq11 : q11 = g0 + gu * 1 + gd * 1 + fuu * 1 ^ 2 / 2 + fdd * 1 ^ 2 / 2 + fud * 1 * 1) :
    q11 + q00 - q10 - q01 = fud := by
  subst eq11 eq10 eq01 eq00
  ring

/-- For positive occupations, the quadratic energy plus the upper branch of the correction equals the plane through q00, q10 and q01 plus a+b−1 times the corner combination q11+q00−q10−q01. -/
theorem upper_corrected_energy_is_plane (a b fuu fdd fud g0 gu gd Ehi Equad q00 q01 q10 q11 : ℝ) (ha : 0 < a) (hb : 0 < b)
    (eEhi : Ehi = fuu * a * (1 - a) / 2 + fdd * b * (1 - b) / 2 - fud * (1 - a) * (1 - b))
    (eEquad : Equad = g0 + gu * a + gd * b + fuu * a ^ 2 / 2 + fdd * b ^ 2 / 2 + fud * a * b)
    (eq00 : q00 = g0 + gu * 0 + gd * 0 + fuu * 0 ^ 2 / 2 + fdd * 0 ^ 2 / 2 + fud * 0 * 0)
    (eq01 : q01 = g0 + gu * 0 + gd * 1 + fuu * 0 ^ 2 / 2 + fdd * 1 ^ 2 / 2 + fud * 0 * 1)
    (eq10 : q10 = g0 + gu * 1 + gd * 0 + fuu * 1 ^ 2 / 2 + fdd * 0 ^ 2 / 2 + fud * 1 * 0)
    (eq11 : q11 = g0 + gu * 1 + gd * 1 + fuu * 1 ^ 2 / 2 + fdd * 1 ^ 2 / 2 + fud * 1 * 1) :
    Equad + Ehi = q00 + a * (q10 - q00) + b * (q01 - q00) + (a + b - 1) * (q11 + q00 - q10 - q01) := by
  subst eq11 eq10 eq01 eq00 eEquad eEhi
  ring

/-- For positive occupations, the lower branch equals (1−a−b)(fuu·a+fdd·b)/2 minus the product ab times fud−(fuu+fdd)/2. -/
theorem lower_branch_split_into_number_and_product_terms (a b fuu fdd fud Elo : ℝ) (ha : 0 < a) (hb : 0 < b)
    (eElo : Elo = fuu * a * (1 - a) / 2 + fdd * b * (1 - b) / 2 - fud * a * b) :
    Elo = (1 - a - b) * (fuu * a + fdd * b) / 2 - (fud - (fuu + fdd) / 2) * a * b := by
  subst eElo
  ring

/-- In terms of a positive electron number s and a positive magnetisation m, the lower branch equals (fuu+fdd)/4·(s−s²) + Jh/2·(m²−s²) + (fuu−fdd)/4·(m−sm). -/
theorem lower_branch_in_number_and_magnetisation (m s fuu fdd fud Jh : ℝ) (hm : 0 < m) (hs : 0 < s) (eJh : Jh = (2 * fud - fuu - fdd) / 4) :
    fuu * ((s + m) / 2) * (1 - (s + m) / 2) / 2 + fdd * ((s - m) / 2) * (1 - (s - m) / 2) / 2 - fud * ((s + m) / 2) * ((s - m) / 2) = (fuu + fdd) / 4 * (s - s ^ 2) + Jh / 2 * (m ^ 2 - s ^ 2) + (fuu - fdd) / 4 * (m - s * m) := by
  subst eJh
  ring

/-- In terms of a positive electron number s and a positive magnetisation m, the upper branch equals (fuu+fdd)/4·((s−1)−(s−1)²) + Jh/2·(m²−(s−2)²) + (fuu−fdd)/4·(m−sm). -/
theorem upper_branch_in_number_and_magnetisation (m s fuu fdd fud Jh : ℝ) (hm : 0 < m) (hs : 0 < s) (eJh : Jh = (2 * fud - fuu - fdd) / 4) :
    fuu * ((s + m) / 2) * (1 - (s + m) / 2) / 2 + fdd * ((s - m) / 2) * (1 - (s - m) / 2) / 2 - fud * (1 - (s + m) / 2) * (1 - (s - m) / 2) = (fuu + fdd) / 4 * (s - 1 - (s - 1) ^ 2) + Jh / 2 * (m ^ 2 - (s - 2) ^ 2) + (fuu - fdd) / 4 * (m - s * m) := by
  subst eJh
  ring

/-- With one electron in the orbital and positive magnetisation m, the lower branch of the correction equals Jh·(m²−1)/2. -/
theorem lower_branch_at_one_electron (m fuu fdd fud Jh : ℝ) (hm : 0 < m) (eJh : Jh = (2 * fud - fuu - fdd) / 4) :
    fuu * ((1 + m) / 2) * (1 - (1 + m) / 2) / 2 + fdd * ((1 - m) / 2) * (1 - (1 - m) / 2) / 2 - fud * ((1 + m) / 2) * ((1 - m) / 2) = Jh * (m ^ 2 - 1) / 2 := by
  subst eJh
  ring

end FlatPlaneCorrectionToAQuadratic
